import Mathlib

/-!
# The Urey–Bradley field of an XY₂ molecule as a general valence field

A molecule XY₂ has the Urey–Bradley energy V=B(r₁)+B(r₂)+A(θ)+U(ρ), with bond lengths r₁, r₂, bond angle θ and Y–Y distance ρ. V is stationary at r₁=r₂=r0, θ=al, ρ=q0. At this geometry Ks=d²B/dr₁², Ts=(dB/dr₁)/r0, Hs=(d²A/dθ²)/r0², Fs=d²U/dρ² and Gs=(dU/dρ)/q0. Further, sn=sin(al/2) and cs=cos(al/2).

The displacements uu and vv are the sum and difference of the two bond-length changes, and dd=θ−al. The first- and second-order parts of ρ−q0 are del1 and del2. The general valence constants are ∂²V/∂r₁² (stretching), ∂²V/∂r₁∂r₂ (stretch–stretch), fra=∂²V/∂r₁∂θ (stretch–bend) and fa=∂²V/∂θ² (bending). The expressions for these constants and for del1 and del2 are taken as given.

For the linear molecule (al=π), p1 and p2 are the displacements of the two Y atoms relative to X along one direction perpendicular to the axis.
-/

open Real

namespace TheUreyBradleyFieldOfAn

/-- With the given expressions for del1, del2 and q0, the quadratic Urey–Bradley energy equals a valence form in uu, dd and vv, with stretch–bend constant fra = r0·sn·cs·(Fs + Gs) and bending constant fa = r0²(Hs + Fs·cs² − Gs·sn²). The coefficient of uu² is (Ks + 2Fs·sn²)/4, and the antisymmetric stretch vv appears only in the term (Ks + 2Gs·cs²)·vv²/4. -/
theorem quadratic_energy_in_symmetry_coordinates (r0 al Ks Hs Fs Gs uu vv dd cs sn del1 q0 del2 fa fra : ℝ) (hr0 : 0 < r0) (hal : 0 < al)
    (hne : 2 * q0 ≠ 0) (ecs : cs = cos (al / 2)) (esn : sn = sin (al / 2))
    (edel1 : del1 = sn * uu + r0 * cs * dd) (eq0 : q0 = 2 * r0 * sn)
    (edel2 : del2 = (cs ^ 2 * vv ^ 2 + 2 * r0 * sn * cs * uu * dd - r0 ^ 2 * sn ^ 2 * dd ^ 2) / (2 * q0))
    (efa : fa = r0 ^ 2 * (Hs + Fs * cs ^ 2 - Gs * sn ^ 2))
    (efra : fra = r0 * sn * cs * (Fs + Gs)) :
    Ks * (uu ^ 2 + vv ^ 2) / 4 + Hs * r0 ^ 2 * dd ^ 2 / 2 + Fs * del1 ^ 2 / 2 + Gs * q0 * del2 = (Ks + 2 * Fs * sn ^ 2) * uu ^ 2 / 4 + fra * uu * dd + fa * dd ^ 2 / 2 + (Ks + 2 * Gs * cs ^ 2) * vv ^ 2 / 4 := by
  subst efra efa edel2 eq0 edel1 esn ecs
  grind

/-- At bond angle π, the expression Ks + Fs·sn² + Gs·cs² for the stretching constant equals Ks + Fs. -/
theorem stretching_constant_at_linear_geometry (Ks Fs Gs : ℝ) :
    Ks + Fs * (sin (π / 2)) ^ 2 + Gs * (cos (π / 2)) ^ 2 = Ks + Fs := by
  norm_num

/-- At bond angle π, the expression Fs·sn² − Gs·cs² for the stretch–stretch interaction constant equals Fs. -/
theorem stretch_stretch_constant_at_linear_geometry (Fs Gs : ℝ) :
    Fs * (sin (π / 2)) ^ 2 - Gs * (cos (π / 2)) ^ 2 = Fs := by
  norm_num

/-- At bond angle π, the expression r0²(Hs + Fs·cs² − Gs·sn²) for the bending constant equals r0²(Hs − Gs). -/
theorem bending_constant_at_linear_geometry (r0 Hs Fs Gs : ℝ) (hr0 : 0 < r0) :
    r0 ^ 2 * (Hs + Fs * (cos (π / 2)) ^ 2 - Gs * (sin (π / 2)) ^ 2) = r0 ^ 2 * (Hs - Gs) := by
  norm_num

/-- For the linear molecule, the quadratic transverse energy of the two bonds, the Y–Y pair and the angle equals the sum of (Hs + Ts/2)(p1 + p2)²/2, in the bending coordinate p1 + p2, and (Ts + 2Gs)(p1 − p2)²/4, in the rotation coordinate p1 − p2. -/
theorem transverse_energy_splits_into_bending_and_rotation_terms (Hs Gs Ts p1 p2 : ℝ) :
    Ts * (p1 ^ 2 + p2 ^ 2) / 2 + Gs * (p1 - p2) ^ 2 / 2 + Hs * (p1 + p2) ^ 2 / 2 = (Hs + Ts / 2) * (p1 + p2) ^ 2 / 2 + (Ts + 2 * Gs) * (p1 - p2) ^ 2 / 4 := by
  ring

end TheUreyBradleyFieldOfAn
